import Mathlib

/-!
# Flat-band signal in scanning capacitance microscopy

A planar tip–oxide–semiconductor stack has an n-type semiconductor with uniform, fully ionised donors of concentration N and permittivity ε_s. Electrons stay in equilibrium and obey Boltzmann statistics, and holes are neglected. No current crosses the oxide, and any oxide or interface charge is independent of voltage. C is the capacitance of the stack per unit area, without stray capacitance, and V is the voltage of the tip relative to the semiconductor bulk. The signal S is the slope dC/dV at flat band, S = (q C_ox/(3 k_B T)) · r/(1 + r)³, with q the elementary charge, k_B the Boltzmann constant and T the temperature. Here r = C_s/C_ox is the flat-band capacitance of the semiconductor divided by the oxide capacitance, both per unit area. The variable x = r² = q² ε_s N/(k_B T C_ox²) is the donor concentration in scaled form, at fixed T, ε_s and C_ox.
-/

open Real

namespace FlatBandSignalInScanningCapacitance

/-- For a positive capacitance ratio r, the derivative of the scaled signal r/(1 + r)³ with respect to r is (1 − 2r)/(1 + r)⁴. -/
theorem deriv_scaled_signal_capacitance_ratio (r : ℝ) (hr : 0 < r) :
    deriv (fun r ↦ r / (1 + r) ^ 3) r = (1 - 2 * r) / (1 + r) ^ 4 := by
  have hder : HasDerivAt (fun r ↦ r / (1 + r) ^ 3) _ r :=
    (hasDerivAt_id' _).fun_div (((hasDerivAt_id' _).const_add 1).fun_pow 3) (by positivity)
  rw [hder.deriv]
  field_simp
  ring

/-- For a positive scaled donor concentration x, the logarithmic slope of the scaled signal √x/(1 + √x)³ with respect to x is (1 − 2√x)/(2(1 + √x)). -/
theorem log_slope_scaled_signal_donor_concentration (x : ℝ) (hx : 0 < x) :
    x * deriv (fun x ↦ log (√x / (1 + √x) ^ 3)) x = (1 - 2 * √x) / (2 * (1 + √x)) := by
  have hder : HasDerivAt (fun x ↦ log (√x / (1 + √x) ^ 3)) _ x :=
    (((hasDerivAt_id' _).sqrt (by positivity)).fun_div ((((hasDerivAt_id' _).sqrt (by positivity)).const_add 1).fun_pow 3) (by positivity)).log (by positivity)
  rw [hder.deriv]
  field_simp
  rw [Real.sq_sqrt (by positivity)]
  ring

end FlatBandSignalInScanningCapacitance
